import Mathlib

/-!
# Numerical diffusion of upwind transport in fixed size classes

Particles, such as precipitates in a metal, dissolve so that their radii shrink at a uniform, constant speed |v|. Their size distribution is held in classes of fixed width a and advanced by the explicit first-order upwind scheme with time step g. Each step moves the fraction C = |v|g/a of every class down by one class, with 0 < C ≤ 1. This spreads the distribution as diffusion would, with the numerical diffusion coefficient D = |v|(a − |v|g)/2, defined by setting the added variance of the radii equal to 2D times the elapsed time. The symbol b stands for 1 − C, the fraction that stays in its class during a step.
-/

open Real

namespace NumericalDiffusionOfUpwindTransportIn

/-- When the dissolution speed is written as a(1 − b)/g, the numerical diffusion coefficient equals a²/(2g) times b − b². -/
theorem numerical_diffusion_in_terms_of_staying_fraction (b a g : ℝ) (hb : 0 < b) (ha : 0 < a) (hg : 0 < g) :
    a * (1 - b) / g * (a - a * (1 - b) / g * g) / 2 = a ^ 2 / (2 * g) * (b - b ^ 2) := by
  field_simp
  ring

/-- At the speed a/(2g), where radii shrink by half a class width per time step, the numerical diffusion coefficient is a²/(8g). -/
theorem numerical_diffusion_at_half_class_per_step (a g : ℝ) (ha : 0 < a) (hg : 0 < g) :
    a / (2 * g) * (a - a / (2 * g) * g) / 2 = a ^ 2 / (8 * g) := by
  field_simp
  ring

end NumericalDiffusionOfUpwindTransportIn
